import Mathlib

/-!
# Pressure over a titanium film under a constant gas load

A titanium film, fresh at time t = 0, is the only pump in a chamber of volume V, which holds one gas at uniform pressure P and constant temperature. The film releases no stored gas. Its pumping speed falls linearly with the stored quantity, from Ss when fresh to zero at the capacity Cs. The gas load Qs is constant, and Ps is the pressure limit. Gas quantities are pressure times volume. The quasi-steady pressure leaves out the storage term V dP/dt.

With this term included, x = Qs·t/Cs is the scaled time, pp = Ss·P/Qs the scaled pressure, ep = V·Qs/(Ss·Cs), and a = 1 − x − V·Pᵢ/Cs, where Pᵢ is the pressure at t = 0. The auxiliary function uu has the logarithmic derivative pp; du and ddu are its first and second derivatives with respect to x.
-/

open Real

namespace PressureOverATitaniumFilmUnder

/-- At the time (Cs/Qs)·(1 − Qs/(Ss·Ps)) after a flash, the quasi-steady pressure equals the limit Ps, provided that the pumping speed at that time is not zero. -/
theorem quasi_steady_pressure_at_renewal_time_eq_limit (Cs Ss Qs Ps : ℝ) (hCs : 0 < Cs) (hSs : 0 < Ss) (hQs : 0 < Qs) (hPs : 0 < Ps)
    (hne : Ss * (1 - Qs * (Cs / Qs * (1 - Qs / (Ss * Ps))) / Cs) ≠ 0) :
    Qs / (Ss * (1 - Qs * (Cs / Qs * (1 - Qs / (Ss * Ps))) / Cs)) = Ps := by
  grind

/-- If uu satisfies the linear equations ep·du = 1 − a·uu and ep·ddu = uu − a·du, then pp = du/uu satisfies the scaled pressure balance of the chamber. The derivative of pp with respect to x appears there as ddu/uu − pp². -/
theorem scaled_chamber_balance_of_linear_equations (uu a ep du ddu pp : ℝ) (huu : 0 < uu) (ha : 0 < a) (hep : 0 < ep)
    (edu : du = (1 - a * uu) / ep) (eddu : ddu = (uu - a * du) / ep) (epp : pp = du / uu) :
    ep * (ddu / uu - pp ^ 2) = 1 - (a + ep * pp) * pp := by
  subst epp eddu edu
  field_simp
  ring

end PressureOverATitaniumFilmUnder
